import Mathlib

/-!
# Hot-electron injection at the boundary of a vertical string

In a polysilicon channel, the potential rises from a low region beneath a select line to a boosted region beneath the data word lines. It is flat beneath each gate and rises in the gaps between gates, which have equal length and a uniform field. Each gap injects electrons at the rate R₀ exp(−F₀/F), the lucky-electron form, where F is its field and R₀ and F₀ are the same for all gaps.

The potential step across a gap is u, and b is F₀ times the gap length, so the rate in units of R₀ is exp(−b/u). Two dummy word lines create three gaps, and q is one third of the total potential difference. The channel potential beneath the first dummy lies d above its intended value, which makes the steps q + d, q − d and q.
-/

open Real

namespace HotElectronInjectionAtTheBoundary

/-- The derivative of a gap's injection rate, in units of R₀, with respect to its potential step u is (b/u²) exp(−b/u). -/
theorem deriv_injection_rate_wrt_step (b u : ℝ) (hb : 0 < b) (hu : 0 < u) :
    deriv (fun u ↦ exp ((-b) / u)) u = b / u ^ 2 * exp ((-b) / u) := by
  have hder : HasDerivAt (fun u ↦ exp ((-b) / u)) _ u :=
    ((hasDerivAt_const _ (-b)).fun_div (hasDerivAt_id' _) (by positivity)).exp
  rw [hder.deriv]
  ring

/-- The summed injection rate of the three gaps, divided by its value for equal steps, has zero derivative with respect to the potential error d at d = 0. -/
theorem deriv_relative_summed_rate_at_equal_steps_eq_zero (b q : ℝ) (hb : 0 < b) (hq : 0 < q) (hne : q * (q + 0) ≠ 0) (hne1 : q * (q - 0) ≠ 0) :
    deriv (fun d ↦ (1 + exp (b * d / (q * (q + d))) + exp ((-b) * d / (q * (q - d)))) / 3) 0 = 0 := by
  have hder : HasDerivAt (fun d ↦ (1 + exp (b * d / (q * (q + d))) + exp ((-b) * d / (q * (q - d)))) / 3) _ 0 :=
    (((((hasDerivAt_id' _).const_mul b).fun_div (((hasDerivAt_id' _).const_add q).const_mul q) (by positivity)).exp.const_add 1).fun_add (((hasDerivAt_id' _).const_mul (-b)).fun_div (((hasDerivAt_id' _).const_sub q).const_mul q) (by positivity)).exp).div_const 3
  rw [hder.deriv]
  ring

end HotElectronInjectionAtTheBoundary
